import Mathlib

/-!
# Stationary imaginary time of the Wolynes capture rate for a displaced oscillator

A defect captures a carrier nonradiatively, releasing energy Δ. The lattice Hamiltonians before and after capture are H₀ and H₁, and β = 1/(k_B T). The Wolynes rate is evaluated at the stationary point of φ = ln(Tr[exp(−(β−τ)H₀) exp(−τH₁)] / Tr exp(−βH₀)), where ħτ is imaginary time.

Capture is assumed to displace one harmonic mode without changing its energy ε. The dimensionless variables are z = τε, b = βε, d = Δ/ε, the Huang–Rhys factor Sg, and lm = λ/ε, where λ = Sg·ε is the reorganisation energy. The parameters b, d, Sg and lm are positive.

The theorems take as given φ(z) = z·d − Sg·(cosh(b/2) − cosh(b/2 − z))/sinh(b/2) and its classical limit φ_cl(z) = z·d − lm·z·(b − z)/b. The symbol zc denotes b·(lm − d)/(2·lm). All derivatives are with respect to z.
-/

open Real

namespace StationaryImaginaryTimeOfTheWolynes

/-- For one displaced mode, the slope of φ at any z is dφ/dz = d − Sg·sinh(b/2 − z)/sinh(b/2). -/
theorem log_trace_slope_one_mode (z b d Sg : ℝ) (hb : 0 < b) (hd : 0 < d) (hSg : 0 < Sg) :
    deriv (fun z ↦ z * d - Sg * (cosh (b / 2) - cosh (b / 2 - z)) / sinh (b / 2)) z = d - Sg * sinh (b / 2 - z) / sinh (b / 2) := by
  have hder : HasDerivAt (fun z ↦ z * d - Sg * (cosh (b / 2) - cosh (b / 2 - z)) / sinh (b / 2)) _ z :=
    ((hasDerivAt_id' _).mul_const d).fun_sub (((((hasDerivAt_id' _).const_sub (b / 2)).cosh.const_sub (cosh (b / 2))).const_mul Sg).div_const (sinh (b / 2)))
  rw [hder.deriv]
  ring

/-- At zero imaginary time and any positive temperature, dφ/dz = d − Sg, the released energy minus the reorganisation energy in units of ε. -/
theorem log_trace_slope_at_zero_eq_released_minus_reorganisation_energy (b d Sg : ℝ) (hb : 0 < b) (hd : 0 < d) (hSg : 0 < Sg) :
    deriv (fun z ↦ z * d - Sg * (cosh (b / 2) - cosh (b / 2 - z)) / sinh (b / 2)) 0 = d - Sg := by
  have hder : HasDerivAt (fun z ↦ z * d - Sg * (cosh (b / 2) - cosh (b / 2 - z)) / sinh (b / 2)) _ 0 :=
    ((hasDerivAt_id' _).mul_const d).fun_sub (((((hasDerivAt_id' _).const_sub (b / 2)).cosh.const_sub (cosh (b / 2))).const_mul Sg).div_const (sinh (b / 2)))
  rw [hder.deriv]
  field_simp
  ring

/-- At zc = b·(lm − d)/(2·lm), the derivative of z·d − φ_cl(z) equals d. This is the condition for φ_cl to be stationary at zc. -/
theorem classical_stationary_condition_holds_at_zc (b d lm zc : ℝ) (hb : 0 < b) (hd : 0 < d) (hlm : 0 < lm)
    (ezc : zc = b * (lm - d) / (2 * lm)) :
    deriv (fun z ↦ z * d - (z * d - lm * z * (b - z) / b)) zc = d := by
  subst ezc
  have hder : HasDerivAt (fun z ↦ z * d - (z * d - lm * z * (b - z) / b)) _ (b * (lm - d) / (2 * lm)) :=
    ((hasDerivAt_id' _).mul_const d).fun_sub (((hasDerivAt_id' _).mul_const d).fun_sub ((((hasDerivAt_id' _).const_mul lm).fun_mul ((hasDerivAt_id' _).const_sub b)).div_const b))
  rw [hder.deriv]
  field_simp
  ring

end StationaryImaginaryTimeOfTheWolynes
